import Mathlib

/-!
# Neutralisation of a charged conductor in bipolar ionised air

A metal plate with positive charge Q stands alone in a divergence-free air stream carrying uniform densities of positive and negative ions. It absorbs arriving ions and emits none; space charge, diffusion, ion production and recombination are omitted. Only negative ions then reach it, and Gauss's law gives dQ/dt = −(sgm/e0)·Q. Adding both conductivities instead gives a wrong decay law.

Here t is time, Qs the initial charge, e0 the permittivity ε₀, and sgp and sgm the conductivities (elementary charge × density × mobility) of the supplied positive and negative ions. The last theorem takes a sphere as the conductor: aa is its radius, rr the distance from its centre, th the polar angle from the flow direction, us the air speed far upstream, and kk the coefficient in the negative ions' inward drift speed kk/rr².
-/

open Real

namespace NeutralisationOfAChargedConductorIn

/-- The wrongly predicted charge Qs·exp(−t/τ), with τ = e0/(sgp + sgm), has a time derivative equal to −(sgp + sgm)/e0 times itself. -/
theorem summed_conductivity_decay_derivative (t Qs e0 sgp sgm : ℝ) (ht : 0 < t) (hQs : 0 < Qs) (he0 : 0 < e0) (hsgp : 0 < sgp)
    (hsgm : 0 < sgm) :
    deriv (fun t ↦ Qs * exp ((-t) / (e0 / (sgp + sgm)))) t = (-(sgp + sgm)) / e0 * Qs * exp ((-t) * (sgp + sgm) / e0) := by
  have hder : HasDerivAt (fun t ↦ Qs * exp ((-t) / (e0 / (sgp + sgm)))) _ t :=
    ((hasDerivAt_id' _).fun_neg.div_const (e0 / (sgp + sgm))).exp.const_mul Qs
  rw [hder.deriv]
  field_simp

/-- The charge Q = Qs·exp(−t/τ), with τ = e0/sgm set by the negative ions alone, satisfies dQ/dt = −(sgm/e0)·Q. -/
theorem opposite_ion_decay_derivative (t Qs e0 sgm : ℝ) (ht : 0 < t) (hQs : 0 < Qs) (he0 : 0 < e0) (hsgm : 0 < sgm) :
    deriv (fun t ↦ Qs * exp ((-t) / (e0 / sgm))) t = (-sgm) / e0 * Qs * exp ((-t) * sgm / e0) := by
  have hder : HasDerivAt (fun t ↦ Qs * exp ((-t) / (e0 / sgm))) _ t :=
    ((hasDerivAt_id' _).fun_neg.div_const (e0 / sgm)).exp.const_mul Qs
  rw [hder.deriv]
  field_simp

/-- For the stream function ψ = (us/2)·sin²(th)·(rr² − aa³/rr) + kk·cos(th), the radial velocity (∂ψ/∂th)/(rr²·sin(th)) off the axis equals us·cos(th)·(1 − aa³/rr³) − kk/rr². -/
theorem radial_velocity_from_sphere_stream_function (th rr aa us kk : ℝ) (hth : 0 < th) (hrr : 0 < rr) (haa : 0 < aa) (hus : 0 < us)
    (hkk : 0 < kk) (hne : rr ^ 2 * sin th ≠ 0) :
    deriv (fun th ↦ us / 2 * (sin th) ^ 2 * (rr ^ 2 - aa ^ 3 / rr) + kk * cos th) th / (rr ^ 2 * sin th) = us * cos th * (1 - aa ^ 3 / rr ^ 3) - kk / rr ^ 2 := by
  have hder : HasDerivAt (fun th ↦ us / 2 * (sin th) ^ 2 * (rr ^ 2 - aa ^ 3 / rr) + kk * cos th) _ th :=
    ((((hasDerivAt_id' _).sin.fun_pow 2).const_mul (us / 2)).mul_const (rr ^ 2 - aa ^ 3 / rr)).fun_add ((hasDerivAt_id' _).cos.const_mul kk)
  rw [hder.deriv]
  grind

end NeutralisationOfAChargedConductorIn
